import Mathlib

/-!
# Decay of a thermal grating in the gray Boltzmann equation: mode weight and decay rate

A small sinusoidal temperature grating of wave number q decays in an infinite, isotropic medium. Heat is carried by phonons of one speed v and one relaxation time τ, obeying the linearised, energy-conserving Boltzmann equation. The variable x = qvτ is the wave number times the mean free path.

The grating's amplitude, normalised to 1 at t = 0, has the Laplace transform F/(1 − F) with respect to t/τ. Here F = arctan(x/w)/x, and w = p + 1 is the Laplace variable p shifted by one. An isolated exponential mode is a pole with F = 1, and its weight is the residue −1/(dF/dw) there.

The overall decay rate Γ is the inverse of the area under the amplitude from t = 0 to ∞. It satisfies Γ/(qv) = 1/arctan x − 1/x. The theorems take these expressions as given and evaluate their derivatives.
-/

open Real

namespace DecayOfAThermalGratingIn

/-- For x > 0 and w > 0 with dF/dw ≠ 0, where F = arctan(x/w)/x, the expression −1/(dF/dw) for the mode weight equals w² + x². -/
theorem mode_weight_expression_eq_sum_of_squares (x w : ℝ) (hx : 0 < x) (hw : 0 < w) (hne : deriv (fun w ↦ arctan (x / w) / x) w ≠ 0) :
    (-1) / deriv (fun w ↦ arctan (x / w) / x) w = w ^ 2 + x ^ 2 := by
  have hder : HasDerivAt (fun w ↦ arctan (x / w) / x) _ w :=
    ((hasDerivAt_const _ x).fun_div (hasDerivAt_id' _) (by positivity)).arctan.div_const x
  rw [hder.deriv]
  grind

/-- For x > 0, the scaled decay rate Γ/(qv) = 1/arctan x − 1/x has the derivative 1/x² − 1/[(1 + x²) arctan²x] with respect to x. -/
theorem derivative_of_scaled_decay_rate (x : ℝ) (hx : 0 < x) :
    deriv (fun x ↦ 1 / arctan x - 1 / x) x = 1 / x ^ 2 - 1 / ((1 + x ^ 2) * (arctan x) ^ 2) := by
  have hder : HasDerivAt (fun x ↦ 1 / arctan x - 1 / x) _ x :=
    ((hasDerivAt_const _ 1).fun_div (hasDerivAt_id' _).arctan (by positivity)).fun_sub ((hasDerivAt_const _ 1).fun_div (hasDerivAt_id' _) (by positivity))
  rw [hder.deriv]
  field_simp
  ring

end DecayOfAThermalGratingIn
